import Mathlib

/-!
# Ladder coefficients of an angular momentum multiplet

Angular momentum is measured in units of ħ. Its Hermitian components act on a finite-dimensional space of states and obey [Jx, Jy] = iJz and its cyclic permutations. The ladder operators are J₊ = Jx + iJy and J₋ = Jx − iJy. A highest-weight state v satisfies J₊v = 0 and Jz v = jv. Lowering it k times gives the state v(k), with Jz eigenvalue m = j − k. The commutation relations give J₊v(k) = c(k)v(k − 1), with c(k) = k(2j − k + 1). On the normalised states |j,m⟩, the raising coefficient is √c(j − m) and the lowering coefficient is √c(j − m + 1). The theorems are the algebraic identities that express these two values of c through j, the spin of the multiplet, and m, the Jz eigenvalue. Both are treated as real numbers.
-/

open Real

namespace LadderCoefficientsOfAnAngularMomentum

/-- The coefficient c(k) = k(2j − k + 1) at k = j − m, which is the squared coefficient for raising m to m + 1, equals j(j + 1) − m(m + 1). -/
theorem squared_raising_coefficient_eq (j m : ℝ) :
    (j - m) * (2 * j - (j - m) + 1) = j * (j + 1) - m * (m + 1) := by
  ring

/-- The coefficient c(k) = k(2j − k + 1) at k = j − m + 1, which is the squared coefficient for lowering m to m − 1, equals j(j + 1) − m(m − 1). -/
theorem squared_lowering_coefficient_eq (j m : ℝ) :
    (j - m + 1) * (2 * j - (j - m + 1) + 1) = j * (j + 1) - m * (m - 1) := by
  ring

end LadderCoefficientsOfAnAngularMomentum
